import Mathlib

/-!
# Band-filling error of a shallow donor in a supercell

A periodically repeated supercell of volume W holds one donor, which gives one electron to a rigid, isotropic, parabolic, spin-degenerate conduction band of effective mass m*. The electrons are independent and in their ground state. The Pauli principle raises the energy per donor above its dilute limit by the band-filling error C/L², where L = W^(1/3) is the cell length, C = (3/5)(3π²)^(2/3)·D and D = ħ²/(2m*). The energy of the doped cell minus that of the host cell is then E0 + C/L², with E0 its dilute value. The theorems take this form as given.

One derivation of the error uses the kernel of exp(−tau·h), with h = −D∇² and tau a parameter of dimension inverse energy. In unbounded space the kernel is a product of three Gaussians exp(−x²/(4·D·tau))/√(4π·D·tau), where x is the displacement along one axis. All variables are taken positive.
-/

open Real

namespace BandFillingErrorOfAShallow

/-- For positive D, tau and x, the derivative of the one-dimensional Gaussian kernel with respect to tau equals the kernel multiplied by x²/(4·D·tau²) − 1/(2·tau). -/
theorem gaussian_kernel_deriv_tau (D tau x : ℝ) (hD : 0 < D) (htau : 0 < tau) (hx : 0 < x) :
    deriv (fun tau ↦ exp ((-x ^ 2) / (4 * D * tau)) / √(4 * π * D * tau)) tau = (x ^ 2 / (4 * D * tau ^ 2) - 1 / (2 * tau)) * exp ((-x ^ 2) / (4 * D * tau)) / √(4 * π * D * tau) := by
  have hder : HasDerivAt (fun tau ↦ exp ((-x ^ 2) / (4 * D * tau)) / √(4 * π * D * tau)) _ tau :=
    ((hasDerivAt_const _ (-x ^ 2)).fun_div ((hasDerivAt_id' _).const_mul (4 * D)) (by positivity)).exp.fun_div (((hasDerivAt_id' _).const_mul (4 * π * D)).sqrt (by positivity)) (by positivity)
  rw [hder.deriv]
  field_simp
  rw [Real.sq_sqrt (by positivity)]
  ring

/-- If the donor energy is E0 + C/L², then four times its value at cell length 2L minus its value at L, all divided by three, equals the dilute value E0. -/
theorem inverse_square_extrapolation_gives_dilute_energy (L C E0 : ℝ) (hL : 0 < L) (hC : 0 < C) (hE0 : 0 < E0) :
    (4 * (E0 + C / (2 * L) ^ 2) - (E0 + C / L ^ 2)) / 3 = E0 := by
  ring

/-- If the donor energy is E0 + C/L², then twice its value at 2L minus its value at L, which is the intercept of a straight line in 1/L through the two points, equals E0 − C/(2L²). It lies below the dilute value by half the band-filling error of the smaller cell. -/
theorem inverse_length_extrapolation_undershoots_by_half_error (L C E0 : ℝ) (hL : 0 < L) (hC : 0 < C) (hE0 : 0 < E0) :
    2 * (E0 + C / (2 * L) ^ 2) - (E0 + C / L ^ 2) = E0 - C / (2 * L ^ 2) := by
  ring

end BandFillingErrorOfAShallow
